import Mathlib

/-!
# Algebraic steps toward the in-plane critical field of a clean Ising superconductor

A clean two-dimensional Ising superconductor with weak-coupling, mean-field singlet pairing lies in an in-plane field B. Here hz = μ_B·B is the Zeeman energy, bt the Ising spin–orbit energy (half the zero-field splitting), rho = √(hz²+bt²), tt = k_B·T, and w a positive Matsubara energy. The pair susceptibility is proportional to the Matsubara sum of the kernel Kw.

The coefficient α of the squared order parameter in the grand potential per area vanishes at the critical field. It obeys α/(2N₀) = (hz²/rho²)·D − ell, with N₀ the density of states per spin and valley, ell = ln(T_c0/T), and T_c0 the zero-field transition temperature. With digamma function ψ and x = rho/(2π·tt), D = Re ψ(½+ix) − ψ(½) = ell + Lr. Here Lr = ln(2·rho/Δ₀) − r(x), Δ₀ is the zero-temperature BCS gap, and r(x) ≈ 1/(24x²) for large x.
-/

open Real

namespace AlgebraicStepsTowardTheInPlane

/-- For positive hz, bt and w, the intraband term 1/w with weight bt²/rho² and the interband term w/(w² + rho²) with weight hz²/rho² add up to the kernel Kw = 1/w − hz²/(w·(w² + rho²)). -/
theorem intraband_plus_interband_eq_pair_kernel (hz bt w rho Kw : ℝ) (hhz : 0 < hz) (hbt : 0 < bt) (hw : 0 < w)
    (erho : rho = √(hz ^ 2 + bt ^ 2)) (eKw : Kw = 1 / w - hz ^ 2 / (w * (w ^ 2 + rho ^ 2))) :
    bt ^ 2 / rho ^ 2 / w + hz ^ 2 / rho ^ 2 * w / (w ^ 2 + rho ^ 2) = Kw := by
  subst eKw erho
  field_simp
  rw [Real.sq_sqrt (by positivity)]
  ring

/-- For positive hz, bt, ell and Lr, the expression (hz²/rho²)·(ell + Lr) − ell for α/(2N₀) equals −ell times the intraband weight bt²/rho² plus Lr times the interband weight hz²/rho². -/
theorem quadratic_coefficient_split_by_pair_weights (hz bt ell Lr rho : ℝ) (hhz : 0 < hz) (hbt : 0 < bt) (hell : 0 < ell) (hLr : 0 < Lr)
    (erho : rho = √(hz ^ 2 + bt ^ 2)) :
    hz ^ 2 / rho ^ 2 * (ell + Lr) - ell = (-bt ^ 2) / rho ^ 2 * ell + hz ^ 2 / rho ^ 2 * Lr := by
  subst erho
  field_simp
  rw [Real.sq_sqrt (by positivity)]
  ring

/-- For positive hz, bt and tt, the leading large-x term 1/(24x²) of the remainder r(x), taken at x = rho/(2π·tt), equals (π·tt)²/(6·rho²). -/
theorem leading_remainder_term_in_thermal_energy (hz bt tt rho : ℝ) (hhz : 0 < hz) (hbt : 0 < bt) (htt : 0 < tt)
    (erho : rho = √(hz ^ 2 + bt ^ 2)) :
    1 / (24 * (rho / (2 * π * tt)) ^ 2) = (π * tt) ^ 2 / (6 * rho ^ 2) := by
  subst erho
  field_simp
  ring

end AlgebraicStepsTowardTheInPlane
